import Mathlib

/-!
# Elastic energy and free energy of a doped coherent layer

A thin (001) layer of a cubic crystal is coherent with a thick, rigid substrate, and its upper surface is free of normal stress. k1 and k2 are the elastic constants C₁₁ and C₁₂, and ez is the strain normal to the layer. In the first theorem, es is the in-plane elastic strain, equal in both in-plane directions.

In the second theorem, the layer holds a neutral dopant in dilute ideal solution. cx is the number of dopant atoms per unit reference volume, ns the number of lattice sites per volume, and ts the thermal energy kT. The dopant changes the stress-free lattice parameter by the linear strain bs·cx. Here es is the in-plane elastic strain without dopant, so es − bs·cx is the strain with dopant. ms is the biaxial modulus, independent of cx. The free energy density consists of the mixing and elastic terms, without the constant energy per dopant atom.
-/

open Real

namespace ElasticEnergyAndFreeEnergyOf

/-- For the normal strain ez = −2·k2·es/k1, the elastic energy density of the layer equals the biaxial modulus k1 + k2 − 2·k2²/k1 times the square of the in-plane strain. -/
theorem elastic_energy_density_eq_biaxial_modulus_mul_strain_sq (es k1 k2 ez : ℝ) (hes : 0 < es) (hk1 : 0 < k1) (hk2 : 0 < k2)
    (eez : ez = (-2) * k2 * es / k1) :
    k1 * (2 * es ^ 2 + ez ^ 2) / 2 + k2 * (es ^ 2 + 2 * es * ez) = (k1 + k2 - 2 * k2 ^ 2 / k1) * es ^ 2 := by
  subst eez
  field_simp
  ring

/-- The derivative of the free energy density with respect to the dopant concentration cx is the mixing term ts·log(cx/ns) minus the elastic term 2·bs·ms·(es − bs·cx). -/
theorem deriv_mixing_and_elastic_free_energy_wrt_concentration (cx ms bs es ts ns : ℝ) (hcx : 0 < cx) (hms : 0 < ms) (hbs : 0 < bs) (hes : 0 < es)
    (hts : 0 < ts) (hns : 0 < ns) :
    deriv (fun cx ↦ ts * cx * (log (cx / ns) - 1) + ms * (es - bs * cx) ^ 2) cx = ts * log (cx / ns) - 2 * bs * ms * (es - bs * cx) := by
  have hder : HasDerivAt (fun cx ↦ ts * cx * (log (cx / ns) - 1) + ms * (es - bs * cx) ^ 2) _ cx :=
    (((hasDerivAt_id' _).const_mul ts).fun_mul ((((hasDerivAt_id' _).div_const ns).log (by positivity)).sub_const 1)).fun_add (((((hasDerivAt_id' _).const_mul bs).const_sub es).fun_pow 2).const_mul ms)
  rw [hder.deriv]
  field_simp
  ring

end ElasticEnergyAndFreeEnergyOf
